import Mathlib

/-!
# Purcell factor of a resonator mode and a radial function for a dielectric sphere

A point dipole of amplitude pp, in a medium of refractive index nn, drives one resonator mode of complex frequency om − i·gg/2 at the real frequency om. ee is the vacuum permittivity and cc the vacuum speed of light. X = K/(2·ee·nn²·(u·E)²) is the mode volume, taken as real and positive, with K the mode's normalization integral, E its electric field at the dipole and u the dipole direction. Premises are the single-mode power om²·pp²/(2·ee·nn²·gg·X) and the power in the unbounded medium, nn·om⁴·pp²/(12π·ee·cc³).

For a dielectric sphere driven at a real frequency, w > 0 is the wavenumber inside the sphere times the distance r from its centre. psi = sin w/w − cos w is the first-order Riccati–Bessel function, proportional to r times the azimuthal electric field of the magnetic dipole channel inside the sphere. dpsi is its derivative with respect to w.
-/

open Real

namespace PurcellFactorOfAResonatorMode

/-- The single-mode power at resonance, divided by the dipole's power in the unbounded medium, equals (3/(4π²))·(λ/nn)³·Q/X. Here λ = 2π·cc/om is the vacuum wavelength and Q = om/gg the quality factor. -/
theorem purcell_factor_of_power_ratio (X gg om nn cc ee pp : ℝ) (hX : 0 < X) (hgg : 0 < gg) (hom : 0 < om) (hnn : 0 < nn)
    (hcc : 0 < cc) (hee : 0 < ee) (hpp : 0 < pp) :
    om ^ 2 * pp ^ 2 / (4 * ee * nn ^ 2) * 2 / (gg * X) / (nn * om ^ 4 * pp ^ 2 / (12 * π * ee * cc ^ 3)) = 3 / (4 * π ^ 2) * (2 * π * cc / (om * nn)) ^ 3 * (om / gg) / X := by
  field_simp
  ring

/-- The derivative of the first-order Riccati–Bessel function psi with respect to w is sin w − psi/w, for every w > 0. -/
theorem deriv_riccati_bessel_one (w dpsi psi : ℝ) (hw : 0 < w) (edpsi : dpsi = deriv (fun w ↦ sin w / w - cos w) w)
    (epsi : psi = sin w / w - cos w) :
    dpsi = sin w - psi / w := by
  subst epsi edpsi
  have hder : HasDerivAt (fun w ↦ sin w / w - cos w) _ w :=
    ((hasDerivAt_id' _).sin.fun_div (hasDerivAt_id' _) (by positivity)).fun_sub (hasDerivAt_id' _).cos
  rw [hder.deriv]
  field_simp
  ring

end PurcellFactorOfAResonatorMode
